import Mathlib

/-!
# Compressive stress from oxide in tin grain boundaries

Grain boundaries in a tin film, held a distance d apart, oxidise. Each consumes a width w of tin (both sides together), and q = w/d. The Pilling–Bedworth ratio is R = vo/vm, where vo and vm are the volumes per tin atom in oxide and metal; r is the cube root of R. The oxide stays in place, and the volume change goes wholly into its width, which becomes Rw. The tin is linearly elastic and initially stress-free, the surface is free, and tension is positive. The oxide is rigid unless given a modulus; with rigid oxide the stress is proportional to R − 1. For parallel boundaries, M and Mo are the lateral moduli (stress over strain across the boundaries, at zero in-plane strain along them) of tin and oxide, which act in series.
-/

open Real

namespace CompressiveStressFromOxideInTin

/-- For r ≠ 1, the widening (r³ − 1)w from growth in width alone, divided by the widening (r − 1)w from equal growth in three directions, is r² + r + 1. -/
theorem ratio_of_one_directional_to_isotropic_widening (r : ℝ) (hr : 0 < r) (hne : r - 1 ≠ 0) :
    (r ^ 3 - 1) / (r - 1) = r ^ 2 + r + 1 := by
  field_simp
  ring

/-- Tin brought from its unstressed width d − w to the width d − Rw left by the rigid oxide has the lateral strain −(R − 1)w/(d − w). -/
theorem tin_strain_between_rigid_oxide_layers (w d R : ℝ) (hw : 0 < w) (hd : 0 < d) (hR : 0 < R) (hne : d - w ≠ 0) :
    (d - R * w - (d - w)) / (d - w) = (-(R - 1)) * w / (d - w) := by
  ring

/-- In one cell of a square grid of boundaries, seen from above, the area R(d² − (d − w)²) that the oxide needs minus the area d² − (d − Rw)² available around the strained grain is R(R − 1)w². -/
theorem excess_oxide_area_in_square_grid (w d R : ℝ) (hw : 0 < w) (hd : 0 < d) (hR : 0 < R) :
    R * (d ^ 2 - (d - w) ^ 2) - (d ^ 2 - (d - R * w) ^ 2) = R * (R - 1) * w ^ 2 := by
  ring

/-- For parallel boundaries with elastic oxide, the derivative of the stress −(R − 1)q/((1 − q)/M + Rq/Mo) with respect to q at q = 0 is −M(R − 1), independent of the oxide modulus Mo. -/
theorem initial_stress_slope_independent_of_oxide_modulus (R M Mo : ℝ) (hR : 0 < R) (hM : 0 < M) (hMo : 0 < Mo)
    (hne : (1 - 0) / M + R * 0 / Mo ≠ 0) :
    deriv (fun q ↦ (-(R - 1)) * q / ((1 - q) / M + R * q / Mo)) 0 = (-M) * (R - 1) := by
  have hder : HasDerivAt (fun q ↦ (-(R - 1)) * q / ((1 - q) / M + R * q / Mo)) _ 0 :=
    ((hasDerivAt_id' _).const_mul (-(R - 1))).fun_div ((((hasDerivAt_id' _).const_sub 1).div_const M).fun_add (((hasDerivAt_id' _).const_mul R).div_const Mo)) (by positivity)
  rw [hder.deriv]
  field_simp
  ring

/-- At fixed vo and for R = vo/vm ≠ 1, vm times the derivative of ln|R − 1| with respect to vm equals −R/(R − 1). -/
theorem log_sensitivity_of_stress_factor_to_tin_atomic_volume (vo vm : ℝ) (hvo : 0 < vo) (hvm : 0 < vm) (hne : vo / vm - 1 ≠ 0) :
    vm * deriv (fun vm ↦ log (vo / vm - 1)) vm = (-(vo / vm)) / (vo / vm - 1) := by
  have hder : HasDerivAt (fun vm ↦ log (vo / vm - 1)) _ vm :=
    (((hasDerivAt_const _ vo).fun_div (hasDerivAt_id' _) (by positivity)).sub_const 1).log hne
  rw [hder.deriv]
  field_simp
  ring

end CompressiveStressFromOxideInTin
